import Mathlib

/-!
# Critical radius and barrier of a cylindrical domain in a ferroelectric film

A cylindrical domain of radius rr crosses a ferroelectric film of thickness dd between ideal electrodes at voltage V, without edge fields. The polarisation is +PP inside and −PP outside. The zero-width wall has constant free energy ss per area. With built-in bias voltage V₀, uu = V − V₀, and EE = uu/dd is the effective field. The free energy of cell and source, relative to no domain, is Usym = 2π·dd·ss·rr − 2π·dd·PP·EE·rr². Its maximum, the barrier, lies at the critical radius ss/(2·PP·EE). The balance voltage, at which a domain neither shrinks nor grows, is V₀ + bb/rr, with bb = ss·dd/(2·PP). Reversing a test capacitor of area AA transfers the charge QQ = 2·PP·AA. In the last theorem rr is the reported radius, exceeding the true one by zz. All variables except zz are positive.
-/

open Real

namespace CriticalRadiusAndBarrierOfA

/-- At the critical radius ss/(2·PP·EE), the wall term and the field term of the free energy add up to the barrier π·ss²·dd/(2·PP·EE). -/
theorem free_energy_at_critical_radius (ss dd PP EE : ℝ) (hss : 0 < ss) (hdd : 0 < dd) (hPP : 0 < PP) (hEE : 0 < EE) :
    2 * π * dd * ss * (ss / (2 * PP * EE)) - 2 * π * dd * PP * EE * (ss / (2 * PP * EE)) ^ 2 = π * ss ^ 2 * dd / (2 * PP * EE) := by
  field_simp
  ring

/-- The free energy of a domain of radius rr equals ΔU·[1 − (1 − rr/r_c)²], where ΔU = π·ss²·dd/(2·PP·EE) is the barrier and r_c = ss/(2·PP·EE) is the critical radius. -/
theorem free_energy_in_terms_of_barrier_and_critical_radius (rr ss dd PP EE Usym : ℝ) (hrr : 0 < rr) (hss : 0 < ss) (hdd : 0 < dd) (hPP : 0 < PP)
    (hEE : 0 < EE) (eUsym : Usym = 2 * π * dd * ss * rr - 2 * π * dd * PP * EE * rr ^ 2) :
    Usym = π * ss ^ 2 * dd / (2 * PP * EE) * (1 - (1 - rr * 2 * PP * EE / ss) ^ 2) := by
  subst eUsym
  field_simp
  ring

/-- With ss = QQ·bb/(AA·dd), PP = QQ/(2·AA) and EE = uu/dd inserted, the critical radius ss/(2·PP·EE) equals bb/uu. The film thickness and the charge and area of the test capacitor cancel. -/
theorem critical_radius_from_measured_quantities (dd QQ AA bb uu : ℝ) (hdd : 0 < dd) (hQQ : 0 < QQ) (hAA : 0 < AA) (hbb : 0 < bb)
    (huu : 0 < uu) :
    QQ * bb / (AA * dd) / (2 * (QQ / (2 * AA)) * (uu / dd)) = bb / uu := by
  field_simp

/-- With ss = QQ·bb/(AA·dd), PP = QQ/(2·AA) and EE = uu/dd inserted, the barrier π·ss²·dd/(2·PP·EE) equals π·QQ·bb²/(AA·uu). The film thickness cancels. -/
theorem barrier_from_measured_quantities (dd QQ AA bb uu : ℝ) (hdd : 0 < dd) (hQQ : 0 < QQ) (hAA : 0 < AA) (hbb : 0 < bb)
    (huu : 0 < uu) :
    π * (QQ * bb / (AA * dd)) ^ 2 * dd / (2 * (QQ / (2 * AA)) * (uu / dd)) = π * QQ * bb ^ 2 / (AA * uu) := by
  field_simp

/-- At fixed reported radius rr, the curvature term bb/(rr − zz) of the balance voltage has the derivative bb/rr² with respect to the radius offset zz at zz = 0. -/
theorem balance_voltage_derivative_at_zero_radius_offset (rr bb : ℝ) (hrr : 0 < rr) (hbb : 0 < bb) (hne : rr - 0 ≠ 0) :
    deriv (fun zz ↦ bb / (rr - zz)) 0 = bb / rr ^ 2 := by
  have hder : HasDerivAt (fun zz ↦ bb / (rr - zz)) _ 0 :=
    (hasDerivAt_const _ bb).fun_div ((hasDerivAt_id' _).const_sub rr) (by positivity)
  rw [hder.deriv]
  ring

end CriticalRadiusAndBarrierOfA
